import Mathlib

/-!
# Determinant energies and the orbital gap for two electrons in two orbitals

Two electrons occupy two real orbitals, g (even) and u (odd), as in a model of the ethylene π bond. The one-electron energies are hg and hu. The Coulomb integrals are Jgg = (gg|gg), Juu = (uu|uu) and Js = (gg|uu), and the exchange integral is Ks = (gu|gu). The hypotheses take these quantities positive, though the identities do not need this.

The Slater–Condon energies are taken as given: 2·hg + Jgg for the reference determinant |gg⟩, hg + hu + Js for |ug⟩ (↑ electron in u, ↓ electron in g), and 2·hu + Juu for |uu⟩. The Hartree–Fock orbital energies of the reference are ε_g = hg + Jgg and ε_u = hu + 2·Js − Ks. Define Δ = ε_u − ε_g − Js + Ks. The theorems are algebraic identities in which Δ appears written out.
-/

open Real

namespace DeterminantEnergiesAndTheOrbitalGap

/-- The energy of the determinant |ug⟩ minus that of |gg⟩ equals Δ = ε_u − ε_g − Js + Ks. -/
theorem singly_excited_determinant_gap_eq_delta (Ks hg hu Jgg Js : ℝ) (hKs : 0 < Ks) (hhg : 0 < hg) (hhu : 0 < hu) (hJgg : 0 < Jgg)
    (hJs : 0 < Js) :
    hg + hu + Js - (2 * hg + Jgg) = hu + 2 * Js - Ks - (hg + Jgg) - Js + Ks := by
  ring

/-- The energy of the determinant |uu⟩ minus that of |gg⟩ equals 2·Δ + Jgg + Juu − 2·Js. -/
theorem doubly_excited_determinant_gap_in_terms_of_delta (Ks hg hu Jgg Juu Js : ℝ) (hKs : 0 < Ks) (hhg : 0 < hg) (hhu : 0 < hu) (hJgg : 0 < Jgg)
    (hJuu : 0 < Juu) (hJs : 0 < Js) :
    2 * hu + Juu - (2 * hg + Jgg) = 2 * (hu + 2 * Js - Ks - (hg + Jgg) - Js + Ks) + Jgg + Juu - 2 * Js := by
  ring

end DeterminantEnergiesAndTheOrbitalGap
